import Mathlib

/-!
# Phase imposed on a reflected laser beam by a tilted, curved wafer

A laser beam of wavenumber ks strikes a wafer at the angle a from the normal of the untilted wafer. In the plane of incidence, x runs along the untilted wafer and hs is the surface height towards the light, modelled as tau·x + kap·x²/2. Here tau is the slope of a rigid tilt and kap is the curvature, positive when the illuminated face is concave. The incident direction is s = (sin a, −cos a), the detector axis is r₀ = (sin a, cos a), and v is the coordinate across that axis. The wave is scalar and the reflection coefficient is constant. The surface is treated as a thin phase screen: at the surface point P = (x, hs), with x = v/cos a, it imposes on the outgoing envelope the phase ks·(s − r₀)·P, called phase.
-/

open Real

namespace PhaseImposedOnAReflectedLaser

/-- For a > 0, the projections of the surface point P = (x, hs) on the incident direction and on the detector axis differ by s·P − r₀·P = −2·hs·cos a. -/
theorem path_difference_at_surface_point (a x hs : ℝ) (ha : 0 < a) :
    x * sin a - hs * cos a - (x * sin a + hs * cos a) = (-2) * hs * cos a := by
  ring

/-- For positive a, kap, tau and ks and cos a ≠ 0, the phase −2·ks·cos a times the height of the parabolic surface at x = v/cos a equals −2·ks·tau·v − ks·kap·v²/cos a. -/
theorem screen_phase_quadratic_in_transverse_coordinate (a v kap tau ks phase : ℝ) (ha : 0 < a) (hkap : 0 < kap) (htau : 0 < tau) (hks : 0 < ks)
    (hne : cos a ≠ 0)
    (ephase : phase = (-2) * ks * cos a * (1 * (tau * (v / cos a) + kap * (v / cos a) ^ 2 / 2))) :
    phase = (-2) * ks * tau * v - ks * kap * v ^ 2 / cos a := by
  subst ephase
  field_simp
  ring

/-- For positive a, kap, tau and ks and cos a ≠ 0, the derivative with respect to v of the phase imposed by the parabolic surface is −2·ks·tau − 2·ks·kap·v/cos a. -/
theorem screen_phase_gradient (a v kap tau ks : ℝ) (ha : 0 < a) (hkap : 0 < kap) (htau : 0 < tau) (hks : 0 < ks)
    (hne : cos a ≠ 0) :
    deriv (fun v ↦ (-2) * ks * cos a * (1 * (tau * (v / cos a) + kap * (v / cos a) ^ 2 / 2))) v = (-2) * ks * tau - 2 * ks * kap * v / cos a := by
  have hder : HasDerivAt (fun v ↦ (-2) * ks * cos a * (1 * (tau * (v / cos a) + kap * (v / cos a) ^ 2 / 2))) _ v :=
    (((((hasDerivAt_id' _).div_const (cos a)).const_mul tau).fun_add (((((hasDerivAt_id' _).div_const (cos a)).fun_pow 2).const_mul kap).div_const 2)).const_mul 1).const_mul ((-2) * ks * cos a)
  rw [hder.deriv]
  grind

end PhaseImposedOnAReflectedLaser
